import Mathlib

/-!
# Light momentum in a medium: pulse energy, block displacement, recoil and Drude absorption

Light of angular frequency w and electric amplitude Em travels along z through a nonmagnetic medium; t is time, cl the vacuum light speed, e0 the vacuum permittivity, hb is ħ.

The transparent medium has phase index nw = 1+a+b·w² (a, b positive), group index ngw and mean energy density uw. A pulse of energy Up enters a free, reflectionless block (mass Mb, length Lb, initially at rest) at z=0, t=0. An atom of mass mq and velocity vz along z absorbs a photon of wave number kw.

The absorbing medium contains Drude carriers of effective mass mq, charge qq, relaxation time tq and density Nq, each absorbing mean power wabs; vD is their velocity along the electric field at phase th = w·t. The complex index is nr + i·kap; e2s is the imaginary part of its square.
-/

open Real

namespace LightMomentumInAMediumPulse

/-- For the phase index nw = 1 + a + b·w², Brillouin's mean energy density e0·Em²·[d(w·nw²)/dw + nw²]/4 equals e0·nw·ngw·Em²/2, where ngw = nw + w·dnw/dw. -/
theorem brillouin_energy_density_eq_group_index_form (w a b e0 Em nw ngw uw : ℝ) (hw : 0 < w) (ha : 0 < a) (hb : 0 < b) (he0 : 0 < e0)
    (hEm : 0 < Em) (enw : nw = 1 + a + b * w ^ 2)
    (engw : ngw = nw + w * deriv (fun w ↦ 1 + a + b * w ^ 2) w)
    (euw : uw = e0 * Em ^ 2 * (deriv (fun w ↦ w * (1 + a + b * w ^ 2) ^ 2) w + nw ^ 2) / 4) :
    uw = e0 * nw * ngw * Em ^ 2 / 2 := by
  subst euw engw enw
  have hder1 : HasDerivAt (fun w ↦ w * (1 + a + b * w ^ 2) ^ 2) _ w :=
    (hasDerivAt_id' _).fun_mul (((((hasDerivAt_id' _).fun_pow 2).const_mul b).const_add (1 + a)).fun_pow 2)
  have hder2 : HasDerivAt (fun w ↦ 1 + a + b * w ^ 2) _ w :=
    (((hasDerivAt_id' _).fun_pow 2).const_mul b).const_add (1 + a)
  rw [hder1.deriv, hder2.deriv]
  ring

/-- Let the block be displaced by (ngw − 1)·Lb·Up/(Mb·cl²), and let the pulse leave it at time ngw·Lb/cl and go on at speed cl. Then the block's displacement weighted by Mb·cl² plus the pulse's position weighted by Up equals Up·cl·t, as uniform motion of the centre of energy requires. -/
theorem block_displacement_keeps_centre_of_energy_uniform (t w a b cl Up Mb Lb nw ngw : ℝ) (hw : 0 < w) (ha : 0 < a) (hb : 0 < b) (hcl : 0 < cl)
    (hUp : 0 < Up) (hMb : 0 < Mb) (hLb : 0 < Lb) (enw : nw = 1 + a + b * w ^ 2)
    (engw : ngw = nw + w * deriv (fun w ↦ 1 + a + b * w ^ 2) w) :
    Mb * cl ^ 2 * ((ngw - 1) * Lb * Up / (Mb * cl ^ 2)) + Up * (Lb + cl * (t - ngw * Lb / cl)) = Up * cl * t := by
  subst engw enw
  have hder : HasDerivAt (fun w ↦ 1 + a + b * w ^ 2) _ w :=
    (((hasDerivAt_id' _).fun_pow 2).const_mul b).const_add (1 + a)
  rw [hder.deriv]
  field_simp
  ring

/-- When the atom's momentum mq·vz increases by hb·kw, its gain in kinetic energy divided by hb is the Doppler shift kw·vz plus the recoil shift hb·kw²/(2·mq). -/
theorem kinetic_energy_gain_eq_doppler_plus_recoil_shift (vz hb kw mq : ℝ) (hhb : 0 < hb) (hkw : 0 < kw) (hmq : 0 < mq) :
    ((mq * vz + hb * kw) ^ 2 - (mq * vz) ^ 2) / (2 * mq * hb) = kw * vz + hb * kw ^ 2 / (2 * mq) := by
  field_simp
  ring

/-- For a positive carrier in the field Em·cos th, the velocity vD = qq·tq·Em·(cos th + w·tq·sin th)/(mq·(1 + w²·tq²)) satisfies the Drude equation mq·(w·dvD/dth + vD/tq) = qq·Em·cos th. -/
theorem drude_velocity_solves_equation_of_motion (th w Em mq qq tq vD : ℝ) (hw : 0 < w) (hEm : 0 < Em) (hmq : 0 < mq) (hqq : 0 < qq)
    (htq : 0 < tq)
    (evD : vD = qq * tq * Em * (cos th + w * tq * sin th) / (mq * (1 + w ^ 2 * tq ^ 2))) :
    mq * (w * deriv (fun th ↦ qq * tq * Em * (cos th + w * tq * sin th) / (mq * (1 + w ^ 2 * tq ^ 2))) th + vD / tq) = qq * Em * cos th := by
  subst evD
  have hder : HasDerivAt (fun th ↦ qq * tq * Em * (cos th + w * tq * sin th) / (mq * (1 + w ^ 2 * tq ^ 2))) _ th :=
    (((hasDerivAt_id' _).cos.fun_add ((hasDerivAt_id' _).sin.const_mul (w * tq))).const_mul (qq * tq * Em)).div_const (mq * (1 + w ^ 2 * tq ^ 2))
  rw [hder.deriv]
  field_simp
  ring

/-- With the phase φ = nr·w·z/cl − w·t, the damped fields E = Em·exp(−kap·w·z/cl)·cos φ and B = Em·exp(−kap·w·z/cl)·(nr·cos φ − kap·sin φ)/cl satisfy Faraday's law ∂E/∂z = −∂B/∂t. -/
theorem damped_plane_wave_satisfies_faraday_law (z t w cl Em nr kap : ℝ) (hw : 0 < w) (hcl : 0 < cl) (hEm : 0 < Em) (hnr : 0 < nr)
    (hkap : 0 < kap) :
    deriv (fun z ↦ Em * exp ((-kap) * w * z / cl) * cos (nr * w * z / cl - w * t)) z = -deriv (fun t ↦ Em * exp ((-kap) * w * z / cl) * (nr * cos (nr * w * z / cl - w * t) - kap * sin (nr * w * z / cl - w * t)) / cl) t := by
  have hder1 : HasDerivAt (fun z ↦ Em * exp ((-kap) * w * z / cl) * cos (nr * w * z / cl - w * t)) _ z :=
    ((((hasDerivAt_id' _).const_mul ((-kap) * w)).div_const cl).exp.const_mul Em).fun_mul ((((hasDerivAt_id' _).const_mul (nr * w)).div_const cl).sub_const (w * t)).cos
  have hder2 : HasDerivAt (fun t ↦ Em * exp ((-kap) * w * z / cl) * (nr * cos (nr * w * z / cl - w * t) - kap * sin (nr * w * z / cl - w * t)) / cl) _ t :=
    ((((((hasDerivAt_id' _).const_mul w).const_sub (nr * w * z / cl)).cos.const_mul nr).fun_sub ((((hasDerivAt_id' _).const_mul w).const_sub (nr * w * z / cl)).sin.const_mul kap)).const_mul (Em * exp ((-kap) * w * z / cl))).div_const cl
  rw [hder1.deriv, hder2.deriv]
  ring

/-- With the Drude expressions for e2s and wabs for positive carriers, and the extinction coefficient κ = e2s/(2·nr), the absorption coefficient 2·κ·w/cl times the intensity e0·cl·nr·Em²/2 equals Nq·wabs, the power the carriers absorb per unit volume. -/
theorem intensity_loss_eq_power_absorbed_by_carriers (w e0 cl Em mq qq tq nr Nq e2s wabs : ℝ) (hw : 0 < w) (he0 : 0 < e0) (hcl : 0 < cl)
    (hEm : 0 < Em) (hmq : 0 < mq) (hqq : 0 < qq) (htq : 0 < tq) (hnr : 0 < nr) (hNq : 0 < Nq)
    (ee2s : e2s = Nq * qq ^ 2 * tq / (e0 * mq * w * (1 + w ^ 2 * tq ^ 2)))
    (ewabs : wabs = qq ^ 2 * tq * Em ^ 2 / (2 * mq * (1 + w ^ 2 * tq ^ 2))) :
    2 * (e2s / (2 * nr)) * w / cl * (e0 * cl * nr * Em ^ 2 / 2) = Nq * wabs := by
  subst ewabs ee2s
  field_simp

end LightMomentumInAMediumPulse
